import Mathlib

/-!
# Noble-ion diffusion profiles and fluxes at a potential step in one-bath multilayer plating

A noble metal ion is deposited on a planar electrode and moves only by diffusion across a Nernst layer of fixed thickness dd, with constant diffusion coefficient Ds. The distance from the electrode is x. At x = dd the concentration keeps its bulk value cb0. A potential step lowers the surface concentration from the steady value cs0 to zero. The steady profile is cs0 + (cb0 − cs0)·x/dd before the step and cb0·x/dd long after it. Fluxes count as positive toward the electrode and equal Ds times the derivative of concentration with respect to x. The deviation from the final profile is expanded in sine modes; at the moment of the step, mode k is (2·cs0/(kπ))·sin(kπx/dd). The mode number k is a positive integer in the expansion and any positive real number in the theorem.
-/

open Real

namespace NobleIonDiffusionProfilesAndFluxes

/-- The linear concentration profile before the step carries the diffusion flux Ds·(cb0 − cs0)/dd toward the electrode, independent of x. -/
theorem steady_flux_before_step (x dd Ds cs0 cb0 : ℝ) (hx : 0 < x) (hdd : 0 < dd) (hDs : 0 < Ds) (hcs0 : 0 < cs0)
    (hcb0 : 0 < cb0) :
    Ds * deriv (fun x ↦ cs0 + (cb0 - cs0) * x / dd) x = Ds * (cb0 - cs0) / dd := by
  have hder : HasDerivAt (fun x ↦ cs0 + (cb0 - cs0) * x / dd) _ x :=
    (((hasDerivAt_id' _).const_mul (cb0 - cs0)).div_const dd).const_add cs0
  rw [hder.deriv]
  ring

/-- The steady profile before the step minus the final steady profile equals cs0·(1 − x/dd), which does not depend on the bulk concentration. -/
theorem initial_deviation_from_final_profile (x dd cs0 cb0 : ℝ) (hx : 0 < x) (hdd : 0 < dd) (hcs0 : 0 < cs0) (hcb0 : 0 < cb0) :
    cs0 + (cb0 - cs0) * x / dd - cb0 * x / dd = cs0 * (1 - x / dd) := by
  ring

/-- The sine mode (2·cs0/(kπ))·sin(kπx/dd) carries the diffusion flux (2·Ds·cs0/dd)·cos(kπx/dd) toward the electrode. -/
theorem flux_of_initial_sine_mode (x dd Ds cs0 k : ℝ) (hx : 0 < x) (hdd : 0 < dd) (hDs : 0 < Ds) (hcs0 : 0 < cs0)
    (hk : 0 < k) :
    Ds * deriv (fun x ↦ 2 * cs0 / (k * π) * sin (k * π * x / dd)) x = 2 * Ds * cs0 / dd * cos (k * π * x / dd) := by
  have hder : HasDerivAt (fun x ↦ 2 * cs0 / (k * π) * sin (k * π * x / dd)) _ x :=
    (((hasDerivAt_id' _).const_mul (k * π)).div_const dd).sin.const_mul (2 * cs0 / (k * π))
  rw [hder.deriv]
  field_simp

end NobleIonDiffusionProfilesAndFluxes
